import Mathlib

/-!
# Infeed lag and spark-out of a compliant grinder

A grinder removes material from a wafer through a compliant machine loop, modelled as a linear spring of stiffness k1 without inertia. The normal force is k1 times the unremoved thickness (commanded minus ground depth), and also B1 times the removal rate (thickness per time), with B1 constant. The commanded depth grows at the constant feed rate f1, starting with no unremoved thickness.

lag1 is the unremoved thickness during feed, at time t1 after its start. dec1 is the unremoved thickness during spark-out, at time t1 after the stop of a feed long enough to reach the steady lag f1·B1/k1. Spark-out lasts until a thickness tolerance is reached. kc1 is the stiffness at which the steady lag equals this tolerance; for k1 below kc1, the spark-out time after a long feed is (B1/k1)·ln(kc1/k1).
-/

open Real

namespace InfeedLagAndSparkOutOf

/-- During feed, the time derivative of the unremoved thickness f1·B1/k1·(1 − exp(−k1·t1/B1)) equals the feed rate minus the removal rate k1·lag1/B1. -/
theorem deriv_feed_lag_eq_feed_rate_sub_removal_rate (t1 f1 B1 k1 lag1 : ℝ) (ht1 : 0 < t1) (hf1 : 0 < f1) (hB1 : 0 < B1) (hk1 : 0 < k1)
    (elag1 : lag1 = f1 * B1 / k1 * (1 - exp ((-k1) * t1 / B1))) :
    deriv (fun t1 ↦ f1 * B1 / k1 * (1 - exp ((-k1) * t1 / B1))) t1 = f1 - k1 * lag1 / B1 := by
  subst elag1
  have hder : HasDerivAt (fun t1 ↦ f1 * B1 / k1 * (1 - exp ((-k1) * t1 / B1))) _ t1 :=
    ((((hasDerivAt_id' _).const_mul (-k1)).div_const B1).exp.const_sub 1).const_mul (f1 * B1 / k1)
  rw [hder.deriv]
  field_simp
  ring

/-- For the exponentially decaying thickness after a long feed, B1 times its rate of decrease equals the spring force k1·dec1. -/
theorem spark_out_removal_force_eq_spring_force (t1 f1 B1 k1 dec1 : ℝ) (ht1 : 0 < t1) (hf1 : 0 < f1) (hB1 : 0 < B1) (hk1 : 0 < k1)
    (edec1 : dec1 = f1 * B1 / k1 * exp ((-k1) * t1 / B1)) :
    (-B1) * deriv (fun t1 ↦ f1 * B1 / k1 * exp ((-k1) * t1 / B1)) t1 = k1 * dec1 := by
  subst edec1
  have hder : HasDerivAt (fun t1 ↦ f1 * B1 / k1 * exp ((-k1) * t1 / B1)) _ t1 :=
    (((hasDerivAt_id' _).const_mul (-k1)).div_const B1).exp.const_mul (f1 * B1 / k1)
  rw [hder.deriv]
  field_simp

/-- The stiffness times the derivative of the long-feed spark-out time with respect to stiffness, at fixed B1 and kc1, equals the spark-out time multiplied by −1 − 1/ln(kc1/k1), provided that ln(kc1/k1) is not zero. -/
theorem stiffness_mul_deriv_spark_out_time (B1 k1 kc1 : ℝ) (hB1 : 0 < B1) (hk1 : 0 < k1) (hkc1 : 0 < kc1) (hne : log (kc1 / k1) ≠ 0) :
    k1 * deriv (fun k1 ↦ B1 / k1 * log (kc1 / k1)) k1 = B1 / k1 * log (kc1 / k1) * ((-1) - 1 / log (kc1 / k1)) := by
  have hder : HasDerivAt (fun k1 ↦ B1 / k1 * log (kc1 / k1)) _ k1 :=
    ((hasDerivAt_const _ B1).fun_div (hasDerivAt_id' _) (by positivity)).fun_mul (((hasDerivAt_const _ kc1).fun_div (hasDerivAt_id' _) (by positivity)).log (by positivity))
  rw [hder.deriv]
  field_simp
  ring

end InfeedLagAndSparkOutOf
